import Mathlib

/-!
# Operator ordering: normal and Moyal exponents, and the levels of a graded well

For phase-space symbols f and g, let α = (x/s+isp/ħ)/√2 with a length s. Then a1, b1 stand for ∂/∂α, ∂/∂ᾱ acting on f, and a2, b2 for the same acting on g. These commuting derivatives are represented by real numbers.

A graded quantum well of half-width ℓ has inverse mass w = (1−y²)/m₀ and potential E_c·y²/(1−y²), where y = x/ℓ and |y| < 1. Its kinetic operator is (1−η)pwp/2 + η(wp²+p²w)/4, with ordering parameter eta = η. Further, ee is the positive dimensionless scale ε = ħ/(ℓ√(2m₀E_c)), n is the level number (treated as real), En is the energy of level n divided by E_c, and Jn is the dimensionless action ε(n+1/2). The spectrum En = ε(2n+1) + ε²(n(n+1)+η) is taken as a premise.
-/

open Real

namespace OperatorOrderingNormalAndMoyalExponents

/-- The exponent a1·b2 of the normal product plus the exponent −(a1+a2)(b1+b2)/2 of the normal-to-Weyl map on a product equals the Moyal exponent (a1·b2 − b1·a2)/2 plus the exponents −a1·b1/2 and −a2·b2/2 of that map on the two factors. -/
theorem normal_to_moyal_exponent_identity (a1 b1 a2 b2 : ℝ) :
    a1 * b2 - (a1 + a2) * (b1 + b2) / 2 = (a1 * b2 - b1 * a2) / 2 - (a1 * b1 + a2 * b2) / 2 := by
  ring

/-- For the given spectrum of the graded well, the spacing between levels n+1 and n is 2ε(1 + ε(n+1)) in units of E_c, independent of the ordering parameter η. -/
theorem level_spacing_independent_of_ordering (ee eta n En : ℝ) (hee : 0 < ee)
    (eEn : En = ee * (2 * n + 1) + ee ^ 2 * (n * (n + 1) + eta)) :
    ee * (2 * (n + 1) + 1) + ee ^ 2 * ((n + 1) * (n + 1 + 1) + eta) - En = 2 * ee * (1 + ee * (n + 1)) := by
  subst eEn
  ring

/-- Written in terms of the action Jn = ε(n+1/2), the energy of level n in units of E_c is 2Jn + Jn² + ε²(η − 1/4). At fixed Jn, the ordering parameter η enters only in the ε² term. -/
theorem level_energy_in_terms_of_action (ee eta n En Jn : ℝ) (hee : 0 < ee)
    (eEn : En = ee * (2 * n + 1) + ee ^ 2 * (n * (n + 1) + eta))
    (eJn : Jn = ee * (n + 1 / 2)) :
    En = 2 * Jn + Jn ^ 2 + ee ^ 2 * (eta - 1 / 4) := by
  subst eJn eEn
  ring

end OperatorOrderingNormalAndMoyalExponents
